import Mathlib

/-!
# Apparent activation energy of GaAs growth under mixed surface and diffusion control

GaAs grows from trimethylgallium that diffuses steadily, without reacting, through a stagnant gas film of thickness dl, with diffusion coefficient Df. The coordinate z is the distance from the surface. The trimethylgallium concentration is cc at the film's outer edge and s1 at the surface, which consumes it at the rate kk·s1 per area. The linear profile and the surface value cc/(1 + kk·dl/Df) are taken as given.

The variable x is the inverse temperature 1/T, and b = E/R is the surface activation energy divided by the gas constant. At x, the rate constant kk is written kx = A·exp(−b·x), with prefactor A. The mass-transfer coefficient is hh = Df/dl, and kx/hh is the Damköhler number. The quantities cc, hh, A and b are independent of temperature. For the flux J towards the surface, the apparent activation energy is E_app = −R·d(ln J)/dx.
-/

open Real

namespace ApparentActivationEnergyOfGaasGrowth

/-- For the linear concentration profile running from cc/(1 + kk·dl/Df) at the surface to cc at the outer edge, the Fick flux towards the surface, Df times the derivative in z, equals cc/(1/kk + dl/Df). -/
theorem diffusive_flux_of_linear_profile (kk cc dl Df z : ℝ) (hkk : 0 < kk) (hcc : 0 < cc) (hdl : 0 < dl) (hDf : 0 < Df)
    (hz : 0 < z) :
    Df * deriv (fun z ↦ cc / (1 + kk * dl / Df) + (cc - cc / (1 + kk * dl / Df)) * z / dl) z = cc / (1 / kk + dl / Df) := by
  have hder : HasDerivAt (fun z ↦ cc / (1 + kk * dl / Df) + (cc - cc / (1 + kk * dl / Df)) * z / dl) _ z :=
    (((hasDerivAt_id' _).const_mul (cc - cc / (1 + kk * dl / Df))).div_const dl).const_add (cc / (1 + kk * dl / Df))
  rw [hder.deriv]
  field_simp
  ring

/-- At the surface concentration s1 = cc/(1 + kk·dl/Df), the consumption rate kk·s1 equals cc divided by the sum of the surface resistance 1/kk and the film resistance dl/Df. -/
theorem surface_rate_eq_series_resistance_flux (kk cc dl Df s1 : ℝ) (hkk : 0 < kk) (hcc : 0 < cc) (hdl : 0 < dl) (hDf : 0 < Df)
    (es1 : s1 = cc / (1 + kk * dl / Df)) :
    kk * s1 = cc / (1 / kk + dl / Df) := by
  subst es1
  field_simp

/-- For the flux J = cc/(1/kx + 1/hh) with the Arrhenius rate constant kx, −d(ln J)/dx equals b/(1 + kx/hh). That is, E_app is E divided by one plus the Damköhler number. -/
theorem apparent_activation_energy_eq_true_div_one_add_damkohler (hh cc A b x kx : ℝ) (hhh : 0 < hh) (hcc : 0 < cc) (hA : 0 < A) (hb : 0 < b) (hx : 0 < x)
    (ekx : kx = A * exp ((-b) * x)) :
    -deriv (fun x ↦ log (cc / (1 / (A * exp ((-b) * x)) + 1 / hh))) x = b / (1 + kx / hh) := by
  subst ekx
  have hder : HasDerivAt (fun x ↦ log (cc / (1 / (A * exp ((-b) * x)) + 1 / hh))) _ x :=
    ((hasDerivAt_const _ cc).fun_div (((hasDerivAt_const _ 1).fun_div (((hasDerivAt_id' _).const_mul (-b)).exp.const_mul A) (by positivity)).add_const (1 / hh)) (by positivity)).log (by positivity)
  rw [hder.deriv]
  field_simp
  ring

/-- The derivative of E_app/R = b/(1 + kx/hh) with respect to the inverse temperature x equals b²·(kx/hh)/(1 + kx/hh)². -/
theorem deriv_apparent_activation_energy_wrt_inverse_temperature (hh A b x kx : ℝ) (hhh : 0 < hh) (hA : 0 < A) (hb : 0 < b) (hx : 0 < x)
    (ekx : kx = A * exp ((-b) * x)) :
    deriv (fun x ↦ b / (1 + A * exp ((-b) * x) / hh)) x = b ^ 2 * (kx / hh) / (1 + kx / hh) ^ 2 := by
  subst ekx
  have hder : HasDerivAt (fun x ↦ b / (1 + A * exp ((-b) * x) / hh)) _ x :=
    (hasDerivAt_const _ b).fun_div (((((hasDerivAt_id' _).const_mul (-b)).exp.const_mul A).div_const hh).const_add 1) (by positivity)
  rw [hder.deriv]
  ring

end ApparentActivationEnergyOfGaasGrowth
